import Mathlib

/-!
# Corner rounding of a block copolymer line in a shallow guided bend

A line of a lamellar diblock copolymer film follows a guide whose two straight arms meet at a vertex and turn through the small total angle phi, in radians. The line resists bending with the stiffness K (energy times length), and a linear force of stiffness g per length holds it to the guide. Slopes are small, and the energy of changing the spacing between lines is left out.

The coordinate x runs from the vertex along the right arm, and b = (g/K)^(1/4)/√2 is the inverse decay length, so that g = 4Kb⁴. The displacement u of the line from the guide is positive towards the inner side of the corner. In the Fourier description, k is the wave number and û(k) = ∫ u(x) e^(−ikx) dx. The energy of the line is 1/(2π) times the integral over k of ½[K(phi − k²û)² + gû²].
-/

open Real

namespace CornerRoundingOfABlockCopolymer

/-- On the right arm, the displacement u(x) = (φ/(4b)) e^(−bx) (cos bx − sin bx) has the derivative −(φ/2) e^(−bx) cos bx with respect to x. -/
theorem deriv_displacement_from_guide (x b phi : ℝ) (hx : 0 < x) (hb : 0 < b) (hphi : 0 < phi) :
    deriv (fun x ↦ phi / (4 * b) * exp ((-b) * x) * (cos (b * x) - sin (b * x))) x = (-(phi / 2)) * exp ((-b) * x) * cos (b * x) := by
  have hder : HasDerivAt (fun x ↦ phi / (4 * b) * exp ((-b) * x) * (cos (b * x) - sin (b * x))) _ x :=
    (((hasDerivAt_id' _).const_mul (-b)).exp.const_mul (phi / (4 * b))).fun_mul (((hasDerivAt_id' _).const_mul b).cos.fun_sub ((hasDerivAt_id' _).const_mul b).sin)
  rw [hder.deriv]
  field_simp
  ring

/-- For the Fourier amplitude û = φk²/(k⁴ + 4b⁴), the bending term ½K(φ − k²û)² and the holding term ½(4Kb⁴)û² add up to 2Kφ²b⁴/(k⁴ + 4b⁴). -/
theorem bending_add_holding_energy_of_fourier_mode (b phi K k : ℝ) (hb : 0 < b) (hphi : 0 < phi) (hK : 0 < K) (hk : 0 < k) :
    K * (phi - k ^ 2 * (phi * k ^ 2 / (k ^ 4 + 4 * b ^ 4))) ^ 2 / 2 + 4 * K * b ^ 4 * (phi * k ^ 2 / (k ^ 4 + 4 * b ^ 4)) ^ 2 / 2 = 2 * K * phi ^ 2 * b ^ 4 / (k ^ 4 + 4 * b ^ 4) := by
  field_simp
  ring

end CornerRoundingOfABlockCopolymer
